import Mathlib

/-!
# Polarisation matching of a strained wurtzite nitride layer

A wurtzite nitride layer lies coherently on an unstrained nitride, with the c axis normal to the interface, a stress-free top surface and no electric field in either material. PS and PL are the spontaneous polarisations of the unstrained nitride and the layer along c. The layer has elastic constants c11, c12, c13, c33, equal in-plane strains st (stz at matching) and strain w along c.

Polarisation is dipole moment per actual volume. In the matching theorem, q31 and q33 are its derivatives with respect to one in-plane strain and to w, at zero strain (improper constants). In the first theorem, they are the same derivatives of the polarisation rescaled to the unstrained area (proper constants).

With a second-order response, the layer polarisation is PL + 2·kk·ε + bb·ε² at in-plane strain ε, where kk = q31 − q33·c13/c33 with improper constants, and dp = PS − PL.
-/

open Real

namespace PolarisationMatchingOfAStrainedWurtzite

/-- At zero strain, the derivative of the layer polarisation with respect to the strain along the c axis equals the proper piezoelectric constant q33. -/
theorem deriv_polarisation_axial_strain_eq_proper_constant (PL q31 q33 : ℝ) (hPL : 0 < PL) (hq31 : 0 < q31) (hq33 : 0 < q33) :
    deriv (fun w ↦ (PL + q31 * (0 + 0) + q33 * w) / ((1 + 0) * (1 + 0))) 0 = q33 := by
  have hder : HasDerivAt (fun w ↦ (PL + q31 * (0 + 0) + q33 * w) / ((1 + 0) * (1 + 0))) _ 0 :=
    (((hasDerivAt_id' _).const_mul q33).const_add (PL + q31 * (0 + 0))).div_const ((1 + 0) * (1 + 0))
  rw [hder.deriv]
  ring

/-- At fixed tensile in-plane strain st, the derivative of the elastic energy density with respect to the strain along the c axis is zero where that strain equals −2·c13·st/c33. -/
theorem deriv_elastic_energy_eq_zero_at_axial_strain (c11 c12 c13 c33 st : ℝ) (hc11 : 0 < c11) (hc12 : 0 < c12) (hc13 : 0 < c13)
    (hc33 : 0 < c33) (hst : 0 < st) :
    deriv (fun w ↦ c11 * (st ^ 2 + st ^ 2) / 2 + c12 * st * st + c13 * (st + st) * w + c33 * w ^ 2 / 2) ((-2) * c13 * st / c33) = 0 := by
  have hder : HasDerivAt (fun w ↦ c11 * (st ^ 2 + st ^ 2) / 2 + c12 * st * st + c13 * (st + st) * w + c33 * w ^ 2 / 2) _ ((-2) * c13 * st / c33) :=
    (((hasDerivAt_id' _).const_mul (c13 * (st + st))).const_add (c11 * (st ^ 2 + st ^ 2) / 2 + c12 * st * st)).fun_add ((((hasDerivAt_id' _).fun_pow 2).const_mul c33).div_const 2)
  rw [hder.deriv]
  grind

/-- For positive kk and bb, the matching strain dp/(kk(1 + √(1 + bb·dp/kk²))) has the derivative 1/(2·kk) with respect to the spontaneous polarisation difference dp at dp = 0. -/
theorem deriv_second_order_matching_strain_at_zero (kk bb : ℝ) (hkk : 0 < kk) (hbb : 0 < bb) (hne : kk * (1 + √(1 + bb * 0 / kk ^ 2)) ≠ 0) :
    deriv (fun dp ↦ dp / (kk * (1 + √(1 + bb * dp / kk ^ 2)))) 0 = 1 / (2 * kk) := by
  have hder : HasDerivAt (fun dp ↦ dp / (kk * (1 + √(1 + bb * dp / kk ^ 2)))) _ 0 :=
    (hasDerivAt_id' _).fun_div (((((((hasDerivAt_id' _).const_mul bb).div_const (kk ^ 2)).const_add 1).sqrt (by positivity)).const_add 1).const_mul kk) (by positivity)
  rw [hder.deriv]
  grind

end PolarisationMatchingOfAStrainedWurtzite
